import Mathlib

/-!
# Field harmonics at the pillar ends of a balanced superjunction

A balanced superjunction has alternating, fully depleted n and p pillars of full width ws, uniform permittivity es and charge density ±qN (elementary charge times doping), between an anode at y = 0 and a cathode at y = Ls. The lateral coordinate x is measured from an n-pillar centre line. At voltage V the potential is φ = Vy/Ls + ψ, where the space-charge part ψ sums, over odd n, the harmonics

r/(es·k²)·[1 − cosh(k(y − Ls/2))/cosh(k·Ls/2)]·cos(kx).

Here k = nπ/ws is the wave number and r = 4qN·sin(nπ/2)/(nπ) is the charge density's Fourier coefficient. The theorems take r and x positive. In field_amplitude_eq_scale_div_order_sq, r instead denotes qN, and 2m + 1 stands for n. The axial field, directed from cathode to anode, is ∂φ/∂y; the lateral field is −∂φ/∂x.
-/

open Real

namespace FieldHarmonicsAtThePillarEnds

/-- A harmonic of the space-charge potential is zero on the anode, y = 0. -/
theorem potential_harmonic_vanishes_at_anode (x Ls k r es : ℝ) (hx : 0 < x) (hLs : 0 < Ls) (hk : 0 < k) (hr : 0 < r) (hes : 0 < es) :
    r / (es * k ^ 2) * (1 - cosh (k * (0 - Ls / 2)) / cosh (k * Ls / 2)) * cos (k * x) = 0 := by
  simp only [Real.sinh_eq, Real.cosh_eq, Real.tanh_eq_sinh_div_cosh]
  field_simp
  ring

/-- A harmonic of the space-charge potential is zero on the cathode, y = Ls. -/
theorem potential_harmonic_vanishes_at_cathode (x Ls k r es : ℝ) (hx : 0 < x) (hLs : 0 < Ls) (hk : 0 < k) (hr : 0 < r) (hes : 0 < es) :
    r / (es * k ^ 2) * (1 - cosh (k * (Ls - Ls / 2)) / cosh (k * Ls / 2)) * cos (k * x) = 0 := by
  field_simp
  ring

/-- With r = qN and n = 2m + 1, the magnitude 4r/(nπ) of the charge coefficient, divided by the permittivity times the wave number nπ/ws, equals the field scale 4r·ws/(π²·es) divided by n². -/
theorem field_amplitude_eq_scale_div_order_sq (ws r es m : ℝ) (hws : 0 < ws) (hr : 0 < r) (hes : 0 < es)
    (hne : es * (2 * m + 1) * π / ws ≠ 0) (hne1 : (2 * m + 1) * π ≠ 0)
    (hne2 : (2 * m + 1) ^ 2 ≠ 0) :
    4 * r / ((2 * m + 1) * π) / (es * (2 * m + 1) * π / ws) = 4 * r * ws / (π ^ 2 * es) / (2 * m + 1) ^ 2 := by
  field_simp

/-- The axial field of one potential harmonic, its derivative with respect to y, is r/(es·k)·cos(kx)·sinh(k(Ls/2 − y))/cosh(k·Ls/2). -/
theorem axial_field_of_harmonic (x y Ls k r es : ℝ) (hx : 0 < x) (hy : 0 < y) (hLs : 0 < Ls) (hk : 0 < k) (hr : 0 < r)
    (hes : 0 < es) :
    deriv (fun y ↦ r / (es * k ^ 2) * (1 - cosh (k * (y - Ls / 2)) / cosh (k * Ls / 2)) * cos (k * x)) y = r / (es * k) * cos (k * x) * sinh (k * (Ls / 2 - y)) / cosh (k * Ls / 2) := by
  have hder : HasDerivAt (fun y ↦ r / (es * k ^ 2) * (1 - cosh (k * (y - Ls / 2)) / cosh (k * Ls / 2)) * cos (k * x)) _ y :=
    ((((((hasDerivAt_id' _).sub_const (Ls / 2)).const_mul k).cosh.div_const (cosh (k * Ls / 2))).const_sub 1).const_mul (r / (es * k ^ 2))).mul_const (cos (k * x))
  rw [hder.deriv]
  simp only [Real.sinh_eq, Real.cosh_eq, Real.tanh_eq_sinh_div_cosh]
  field_simp
  ring

/-- The lateral field of one potential harmonic, minus its derivative with respect to x, is r/(es·k)·[1 − cosh(k(y − Ls/2))/cosh(k·Ls/2)]·sin(kx). -/
theorem lateral_field_of_harmonic (x y Ls k r es : ℝ) (hx : 0 < x) (hy : 0 < y) (hLs : 0 < Ls) (hk : 0 < k) (hr : 0 < r)
    (hes : 0 < es) :
    -deriv (fun x ↦ r / (es * k ^ 2) * (1 - cosh (k * (y - Ls / 2)) / cosh (k * Ls / 2)) * cos (k * x)) x = r / (es * k) * (1 - cosh (k * (y - Ls / 2)) / cosh (k * Ls / 2)) * sin (k * x) := by
  have hder : HasDerivAt (fun x ↦ r / (es * k ^ 2) * (1 - cosh (k * (y - Ls / 2)) / cosh (k * Ls / 2)) * cos (k * x)) _ x :=
    ((hasDerivAt_id' _).const_mul k).cos.const_mul (r / (es * k ^ 2) * (1 - cosh (k * (y - Ls / 2)) / cosh (k * Ls / 2)))
  rw [hder.deriv]
  field_simp

/-- On the anode, y = 0, the axial field of one potential harmonic is r/(es·k)·tanh(k·Ls/2)·cos(kx). -/
theorem axial_field_of_harmonic_at_anode (x Ls k r es : ℝ) (hx : 0 < x) (hLs : 0 < Ls) (hk : 0 < k) (hr : 0 < r) (hes : 0 < es) :
    deriv (fun y ↦ r / (es * k ^ 2) * (1 - cosh (k * (y - Ls / 2)) / cosh (k * Ls / 2)) * cos (k * x)) 0 = r / (es * k) * tanh (k * Ls / 2) * cos (k * x) := by
  have hder : HasDerivAt (fun y ↦ r / (es * k ^ 2) * (1 - cosh (k * (y - Ls / 2)) / cosh (k * Ls / 2)) * cos (k * x)) _ 0 :=
    ((((((hasDerivAt_id' _).sub_const (Ls / 2)).const_mul k).cosh.div_const (cosh (k * Ls / 2))).const_sub 1).const_mul (r / (es * k ^ 2))).mul_const (cos (k * x))
  rw [hder.deriv]
  simp only [Real.sinh_eq, Real.cosh_eq, Real.tanh_eq_sinh_div_cosh]
  field_simp
  ring

/-- On the cathode, y = Ls, the axial field of one potential harmonic is −r/(es·k)·tanh(k·Ls/2)·cos(kx). -/
theorem axial_field_of_harmonic_at_cathode (x Ls k r es : ℝ) (hx : 0 < x) (hLs : 0 < Ls) (hk : 0 < k) (hr : 0 < r) (hes : 0 < es) :
    deriv (fun y ↦ r / (es * k ^ 2) * (1 - cosh (k * (y - Ls / 2)) / cosh (k * Ls / 2)) * cos (k * x)) Ls = (-r) / (es * k) * tanh (k * Ls / 2) * cos (k * x) := by
  have hder : HasDerivAt (fun y ↦ r / (es * k ^ 2) * (1 - cosh (k * (y - Ls / 2)) / cosh (k * Ls / 2)) * cos (k * x)) _ Ls :=
    ((((((hasDerivAt_id' _).sub_const (Ls / 2)).const_mul k).cosh.div_const (cosh (k * Ls / 2))).const_sub 1).const_mul (r / (es * k ^ 2))).mul_const (cos (k * x))
  rw [hder.deriv]
  simp only [Real.sinh_eq, Real.cosh_eq, Real.tanh_eq_sinh_div_cosh]
  field_simp
  ring

end FieldHarmonicsAtThePillarEnds
